import Mathlib

/-!
# Distance from equilibrium of oxygen site populations in niobium after unloading

In a model of a cubic niobium crystal, oxygen atoms occupy three equally numerous classes of interstitial sites, with tetragonal axes along the three cube axes. A tensile stress along axis 1 favours class 1 and leaves classes 2 and 3 equivalent. The populations are then p₁ = (1 + 2a)/3 and p₂ = p₃ = (1 − a)/3, where a = p₁ − p₂ is the alignment, assumed positive. After the stress is removed, the three site energies are equal and the equilibrium populations are πᵢ = 1/3. The ratios xᵢ = pᵢ/πᵢ are x₁ = 1 + 2a and x₂ = x₃ = 1 − a. Two measures of the distance from equilibrium are evaluated in terms of a: the total variation distance V = ½ Σᵢ |pᵢ − πᵢ| and the divergence χ² = Σᵢ πᵢ(xᵢ − 1)².
-/

open Real

namespace DistanceFromEquilibriumOfOxygenSite

/-- For positive alignment a, the total variation distance of the populations (1 + 2a)/3, (1 − a)/3, (1 − a)/3 from the uniform distribution is V = 2a/3. -/
theorem total_variation_distance_eq_two_thirds_alignment (a : ℝ) (ha : 0 < a) :
    (|(1 + 2 * a) / 3 - 1 / 3| + 2 * |(1 - a) / 3 - 1 / 3|) / 2 = 2 * a / 3 := by
  grind

/-- For positive alignment a, the squared deviations of the ratios xᵢ from 1, namely (2a)² for class 1 and a² for each of the other two classes, sum with weights 1/3 to χ² = 2a². -/
theorem chi_squared_eq_twice_alignment_squared (a : ℝ) (ha : 0 < a) :
    ((2 * a) ^ 2 + 2 * a ^ 2) / 3 = 2 * a ^ 2 := by
  ring

end DistanceFromEquilibriumOfOxygenSite
